import Mathlib

/-!
# Sharp-front uptake of a precursor gas by a membrane from a closed reactor

A closed reactor (volume V, temperature T) holds well-mixed ideal precursor gas, initially at pressure p₀. The precursor dissolves in a membrane (total face area A, linear solubility S), diffuses with constant coefficient D, and binds instantly and irreversibly to sites of number density N. A sharp front advances to depth X, short of the midplane. The charge can convert at most the depth Xₘ = p₀V/(k_B·T·A·N).

In the theorems, u = X/Xₘ is the scaled front depth, xi = x/Xₘ the scaled depth below a face, and Pg = p/p₀ the scaled precursor pressure. Scaled time is τ = DSp₀t/(NXₘ²). To lowest order in Sp₀/N, the density of dissolved precursor divided by Sp₀ is θ = Pg·(1 − xi/u), with Pg = 1 − u and du/dτ = −dPg/dτ = Pg/u. Integration from u = 0 gives the depth law τ = −u − ln(1 − u).
-/

open Real

namespace SharpFrontUptakeOfAPrecursor

/-- For u > 0 and u ≠ 1, the derivative of the depth-law expression −u − ln(1 − u) with respect to u is u/(1 − u), the reciprocal of the scaled front speed (1 − u)/u. -/
theorem depth_law_derivative (u : ℝ) (hu : 0 < u) (hne : 1 - u ≠ 0) :
    deriv (fun u ↦ (-u) - log (1 - u)) u = u / (1 - u) := by
  have hder : HasDerivAt (fun u ↦ (-u) - log (1 - u)) _ u :=
    (hasDerivAt_id' _).fun_neg.fun_sub (((hasDerivAt_id' _).const_sub 1).log hne)
  rw [hder.deriv]
  field_simp
  ring

/-- For positive u, xi and Pg, the chain-rule expression for the time derivative of the linear profile θ = Pg·(1 − xi/u) at fixed xi, with the lowest-order rates Pg/u for u and −Pg/u for Pg, equals −Pg/u + (Pg/u² + Pg²/u³)·xi. -/
theorem linear_profile_rate_of_change_at_lowest_order (u xi Pg : ℝ) (hu : 0 < u) (hxi : 0 < xi) (hPg : 0 < Pg) :
    deriv (fun u ↦ Pg * (1 - xi / u)) u * Pg / u - deriv (fun Pg ↦ Pg * (1 - xi / u)) Pg * Pg / u = (-Pg) / u + (Pg / u ^ 2 + Pg ^ 2 / u ^ 3) * xi := by
  have hder1 : HasDerivAt (fun u ↦ Pg * (1 - xi / u)) _ u :=
    (((hasDerivAt_const _ xi).fun_div (hasDerivAt_id' _) (by positivity)).const_sub 1).const_mul Pg
  have hder2 : HasDerivAt (fun Pg ↦ Pg * (1 - xi / u)) _ Pg :=
    (hasDerivAt_id' _).mul_const (1 - xi / u)
  rw [hder1.deriv, hder2.deriv]
  ring

end SharpFrontUptakeOfAPrecursor
